import Mathlib

/-!
# Tilt and natural units in the one-dimensional KPZ growth equation

A growing film front of height h(x,t) is taken to obey the Kardar–Parisi–Zhang equation ∂ₜh = v_c + ν ∂ₓ²h + (λ/2)(∂ₓh)² + η. Here v_c is a constant speed and η is Gaussian noise with zero mean and correlator 2D δ(x−x′) δ(t−t′).

On a lattice, the squared slope (∂ₓh)² is represented by (p² + pq + q²)/3, where p and q are the slopes on the two sides of a site. Tilting the front adds sl to each slope.

The symbol nu is the smoothing coefficient ν, lam is λ (twice the coefficient of the squared slope), and Am is the length A = D/ν, so that Am·nu is D. The units of lateral distance, time and height are xs = ν²/(Aλ²), ts = ν³/(A²λ⁴) and hs = ν/λ. The theorems assume that sl, p, q, lam, nu and Am are positive.
-/

open Real

namespace TiltAndNaturalUnitsInThe

/-- Adding a positive tilt sl to two neighbouring positive slopes p and q raises the lattice squared slope (p² + pq + q²)/3 by sl² + sl·(p + q). -/
theorem lattice_squared_slope_under_tilt (sl p q : ℝ) (hsl : 0 < sl) (hp : 0 < p) (hq : 0 < q) :
    ((p + sl) ^ 2 + (p + sl) * (q + sl) + (q + sl) ^ 2) / 3 = sl ^ 2 + sl * (p + q) + (p ^ 2 + p * q + q ^ 2) / 3 := by
  ring

/-- In the units xs and ts, the dimensionless smoothing coefficient ν·ts/xs² equals 1. -/
theorem smoothing_coefficient_eq_one_in_natural_units (lam nu Am ts xs : ℝ) (hlam : 0 < lam) (hnu : 0 < nu) (hAm : 0 < Am)
    (ets : ts = nu ^ 3 / (Am ^ 2 * lam ^ 4)) (exs : xs = nu ^ 2 / (Am * lam ^ 2)) :
    nu * ts / xs ^ 2 = 1 := by
  subst exs ets
  field_simp

/-- For positive λ, in the units xs, ts and hs, the dimensionless nonlinear coupling λ·hs·ts/xs² equals 1. -/
theorem nonlinear_coupling_eq_one_in_natural_units (lam nu Am hs ts xs : ℝ) (hlam : 0 < lam) (hnu : 0 < nu) (hAm : 0 < Am)
    (ehs : hs = nu / lam) (ets : ts = nu ^ 3 / (Am ^ 2 * lam ^ 4))
    (exs : xs = nu ^ 2 / (Am * lam ^ 2)) :
    lam * hs * ts / xs ^ 2 = 1 := by
  subst exs ets ehs
  field_simp

/-- In the units xs, ts and hs, the dimensionless noise strength D·ts/(xs·hs²), with D = Aν, equals 1. -/
theorem noise_strength_eq_one_in_natural_units (lam nu Am hs ts xs : ℝ) (hlam : 0 < lam) (hnu : 0 < nu) (hAm : 0 < Am)
    (ehs : hs = nu / lam) (ets : ts = nu ^ 3 / (Am ^ 2 * lam ^ 4))
    (exs : xs = nu ^ 2 / (Am * lam ^ 2)) :
    Am * nu * ts / (xs * hs ^ 2) = 1 := by
  subst exs ets ehs
  field_simp

end TiltAndNaturalUnitsInThe
